import Mathlib

/-!
# Free-electron density of states and site disorder in a partly ordered B2 compound

The residual resistivity of a partly ordered B2 compound of A and B atoms is modelled by weak scattering of degenerate free electrons from independently occupied sites. It involves the density of states and the site-averaged variance of the occupations.

Ms is the electron mass, hb the reduced Planck constant and En the electron energy, so k = √(2·Ms·En/hb²) is the wave number and k³/(6π²) counts the states below En per spin and volume.

Ss is the long-range order parameter: the A occupancy of the cube corners minus that of the cube centres. With a fraction c of A atoms, these occupancies are p = c ± Ss/2, and the variance p(1 − p), averaged over both sublattices, is c(1 − c) − Ss²/4. The stoichiometric compound has c = 1/2. Ms, hb, En and Ss are taken as positive.
-/

open Real

namespace FreeElectronDensityOfStatesAnd

/-- With k = √(2·Ms·En/hb²), the derivative of the state count k³/(6π²) with respect to the energy En is Ms·k/(2π²·hb²), the free-electron density of states per spin and volume. -/
theorem free_electron_density_of_states_per_spin (Ms hb En : ℝ) (hMs : 0 < Ms) (hhb : 0 < hb) (hEn : 0 < En) :
    deriv (fun En ↦ (√(2 * Ms * En / hb ^ 2)) ^ 3 / (6 * π ^ 2)) En = Ms * √(2 * Ms * En / hb ^ 2) / (2 * π ^ 2 * hb ^ 2) := by
  have hder : HasDerivAt (fun En ↦ (√(2 * Ms * En / hb ^ 2)) ^ 3 / (6 * π ^ 2)) _ En :=
    (((((hasDerivAt_id' _).const_mul (2 * Ms)).div_const (hb ^ 2)).sqrt (by positivity)).fun_pow 3).div_const (6 * π ^ 2)
  rw [hder.deriv]
  field_simp
  ring

/-- At c = 1/2, the site-averaged occupation variance c(1 − c) − Ss²/4 equals (1 − Ss²)/4. -/
theorem occupation_variance_at_stoichiometry (Ss : ℝ) (hSs : 0 < Ss) :
    1 / 2 * (1 - 1 / 2) - Ss ^ 2 / 4 = (1 - Ss ^ 2) / 4 := by
  ring

end FreeElectronDensityOfStatesAnd
